import Mathlib

/-!
# Racah's quadrupole energy in jK pair coupling

An atom has one open-subshell core electron (total angular momentum j, written jj) and an outer electron (orbital angular momentum l, written ll), coupled vectorially to K (KK), with ħ = 1. Their quadrupole Coulomb energy (3/2)F²Q(core):Q(outer) is taken in first order at fixed j, assuming large core spin–orbit splitting. F² is the rank-2 Slater integral; Q_ab = n_a n_b − δ_ab/3 for an electron's direction n. Within a multiplet, Q(outer) = Al·T(l) and Q(core) = Bj·T(j), where T_ab(l) = (l_a l_b + l_b l_a)/2 − δ_ab l(l+1)/3. Taken as given: ⟨cos²θ⟩ is 1/(2l+3) for m = l and 1/(2j+2) for m = j; the contraction T(j):T(l) equals hK² + hK/2 − j(j+1)l(l+1)/3, with hK the eigenvalue of j·l. The energy is +f2·F². For silicon 3p nf with j = 3/2, l = 3, fsi and hsi denote f2 and hK.
-/

open Real

namespace RacahSQuadrupoleEnergyInJk

/-- The outer electron's ⟨Q_zz⟩ in the state m = l, given as 1/(2l+3) − 1/3, equals −2l/(3(2l+3)). -/
theorem outer_quadrupole_in_stretched_state (ll : ℝ) (hll : 0 < ll) :
    1 / (2 * ll + 3) - 1 / 3 = (-2) * ll / (3 * (2 * ll + 3)) := by
  field_simp
  ring

/-- The core electron's ⟨Q_zz⟩ in the state m = j, given as 1/(2j+2) − 1/3, equals −(2j−1)/(6(j+1)). -/
theorem core_quadrupole_in_stretched_state (jj : ℝ) (hjj : 0 < jj) :
    1 / (2 * jj + 2) - 1 / 3 = (-(2 * jj - 1)) / (6 * (jj + 1)) := by
  field_simp
  ring

/-- The product of 3/2, Bj, Al and the contraction hK² + hK/2 − j(j+1)l(l+1)/3 equals Racah's coefficient f2 = (6hK² + 3hK − 2j(j+1)l(l+1))/(4j(j+1)(2l−1)(2l+3)). -/
theorem quadrupole_factors_give_racah_coefficient (ll jj KK Al Bj hK f2 : ℝ) (hll : 0 < ll) (hjj : 0 < jj) (hKK : 0 < KK)
    (hne : (2 * ll - 1) * (2 * ll + 3) ≠ 0)
    (hne1 : 4 * jj * (jj + 1) * (2 * ll - 1) * (2 * ll + 3) ≠ 0)
    (eAl : Al = (-2) / ((2 * ll - 1) * (2 * ll + 3))) (eBj : Bj = (-1) / (2 * jj * (jj + 1)))
    (ehK : hK = (KK * (KK + 1) - jj * (jj + 1) - ll * (ll + 1)) / 2)
    (ef2 : f2 = (6 * hK ^ 2 + 3 * hK - 2 * jj * (jj + 1) * ll * (ll + 1)) / (4 * jj * (jj + 1) * (2 * ll - 1) * (2 * ll + 3))) :
    3 / 2 * Bj * Al * (hK ^ 2 + hK / 2 - jj * (jj + 1) * ll * (ll + 1) / 3) = f2 := by
  subst ef2 ehK eBj eAl
  field_simp
  ring

/-- For j = 3/2 and l = 3, as in silicon 3p nf, Racah's coefficient is fsi = (2hsi² + hsi − 30)/225, where hsi is the eigenvalue of j·l for the given K. -/
theorem racah_coefficient_for_silicon_3p_nf (KK fsi hsi : ℝ) (hKK : 0 < KK)
    (efsi : fsi = (6 * ((KK * (KK + 1) - 3 / 2 * (3 / 2 + 1) - 3 * (3 + 1)) / 2) ^ 2 + 3 * ((KK * (KK + 1) - 3 / 2 * (3 / 2 + 1) - 3 * (3 + 1)) / 2) - 2 * (3 / 2) * (3 / 2 + 1) * 3 * (3 + 1)) / (4 * (3 / 2) * (3 / 2 + 1) * (2 * 3 - 1) * (2 * 3 + 3)))
    (ehsi : hsi = (KK * (KK + 1) - 3 / 2 * (3 / 2 + 1) - 3 * (3 + 1)) / 2) :
    fsi = (2 * hsi ^ 2 + hsi - 30) / 225 := by
  subst ehsi efsi
  ring

end RacahSQuadrupoleEnergyInJk
